import Mathlib

/-!
# Voltage limits for the stability of a solid electrolyte

A solid phase exchanges lithium with a large reservoir at voltage U against lithium metal. Temperature, pressure and the amounts of all other elements are fixed. f is the Faraday constant.

The electrochemical potential of Li⁺, ion, is the same in metal and reservoir. That of the electrons is el in the metal and el − f·U in the reservoir. muL is the chemical potential of lithium metal.

Per mole of the initial phase, Gp and Gk are the Gibbs energies of this phase and of its decomposition products, and Np and Nk their lithium contents in moles. The decomposition takes up dn = Nk − Np of lithium, and dG = Gk − Gp − dn·muL is its Gibbs energy of reaction.

For binary compounds LiₙX and LiₘX, gn (or g) and gm are the Gibbs energies of formation from lithium metal and elemental X, per mole of X atoms.
-/

open Real

namespace VoltageLimitsForTheStabilityOf

/-- The chemical potential of neutral lithium in the reservoir minus that in lithium metal equals −f·U. -/
theorem lithium_chemical_potential_shift_with_voltage (U f ion el : ℝ) (hU : 0 < U) (hf : 0 < f) (hion : 0 < ion) (hel : 0 < el) :
    ion + el - f * U - (ion + el) = (-f) * U := by
  ring

/-- The grand potential of the decomposition products minus that of the initial phase equals the Gibbs energy of reaction, with lithium counted as metal, plus the lithium uptake times f·U. -/
theorem grand_potential_change_of_decomposition (Gk Gp Nk Np muL U f : ℝ) (hGk : 0 < Gk) (hGp : 0 < Gp) (hNk : 0 < Nk) (hNp : 0 < Np)
    (hmuL : 0 < muL) (hU : 0 < U) (hf : 0 < f) :
    Gk - Nk * (muL - f * U) - (Gp - Np * (muL - f * U)) = Gk - Gp - (Nk - Np) * muL + (Nk - Np) * f * U := by
  ring

/-- For a given decomposition reaction, the energy −dG − dn·f·U released by the decomposition has the derivative −dn·f with respect to the voltage. -/
theorem deriv_decomposition_energy_wrt_voltage (U f dG dn : ℝ) (hU : 0 < U) (hf : 0 < f) :
    deriv (fun U ↦ (-dG) - dn * f * U) U = (-dn) * f := by
  have hder : HasDerivAt (fun U ↦ (-dG) - dn * f * U) _ U :=
    ((hasDerivAt_id' _).const_mul (dn * f)).const_sub (-dG)
  rw [hder.deriv]
  ring

/-- At the voltage −dG/(dn·f), the grand potential change of the decomposition reaction is zero. -/
theorem grand_potential_change_zero_at_limit_voltage (f dG dn : ℝ) (hf : 0 < f) (hne : dn * f ≠ 0) :
    dG + dn * f * ((-dG) / (dn * f)) = 0 := by
  grind

/-- At the voltage −g/(n·f), the grand potential of LiₙX, measured from elemental X, is zero. -/
theorem binary_grand_potential_zero_at_elemental_limit (f g n : ℝ) (hf : 0 < f) (hn : 0 < n) :
    g + n * f * ((-g) / (n * f)) = 0 := by
  field_simp
  ring

/-- The limit voltage for LiₙX turning into LiₘX, minus the one for its decomposition into the elements, equals (n·gm − m·gn)/(n·(n − m)·f). -/
theorem intermediate_limit_sub_elemental_limit (f gm gn n m : ℝ) (hf : 0 < f) (hn : 0 < n) (hm : 0 < m) (hne : (n - m) * f ≠ 0)
    (hne1 : n * (n - m) * f ≠ 0) :
    (gm - gn) / ((n - m) * f) + gn / (n * f) = (n * gm - m * gn) / (n * (n - m) * f) := by
  grind

end VoltageLimitsForTheStabilityOf
